import Mathlib

/-!
# Leading amplitude of Friedel oscillations around a screened point charge

A point charge ZZ·e (ZZ > 0) in a zero-temperature free-electron gas is screened in linear response with the Lindhard dielectric function. Here kk is the Fermi wavenumber, rr the distance from the charge, rho = 2·kk·rr, lm = 1/(π·kk·a₀) with a₀ the Bohr radius, and eS = 1 + lm/2 the dielectric function at wavenumber q = 2·kk.

The following is taken as given. The induced electron density is 4·ZZ·kk³/(π²·rho) times a Fourier sine integral J, whose leading term at large rho is −π·lm·cos(rho)/(2·eS²·rho²). This oscillation comes from the term A·(q − 2·kk)·ln|q − 2·kk| in the density's Fourier transform, where A = ZZ·lm/(4·kk·eS²). With u = q/(2·kk) − 1, the distributional transform ∫ln(|u|/2)·cos(rho·u)du over the whole line equals −π/rho, and minus its rho-derivative is ∫u·ln(|u|/2)·sin(rho·u)du.
-/

open Real

namespace LeadingAmplitudeOfFriedelOscillationsAround

/-- For rho > 0, minus the rho-derivative of −π/rho, the cosine transform of ln(|u|/2), equals −π/rho². -/
theorem neg_deriv_of_log_cosine_transform (rho : ℝ) (hrho : 0 < rho) :
    -deriv (fun rho ↦ (-π) / rho) rho = (-π) / rho ^ 2 := by
  have hder : HasDerivAt (fun rho ↦ (-π) / rho) _ rho :=
    (hasDerivAt_const _ (-π)).fun_div (hasDerivAt_id' _) (by positivity)
  rw [hder.deriv]
  ring

/-- The radial Fourier prefactor (2·kk)³/(2π²·rr) times −π/rho², with rho = 2·kk·rr, equals −kk/(π·rr³), the coefficient of A·cos(rho) in the leading tail. -/
theorem log_singularity_tail_coefficient (kk rr : ℝ) (hkk : 0 < kk) (hrr : 0 < rr) :
    (2 * kk) ^ 3 / (2 * π ^ 2 * rr) * ((-π) / (2 * kk * rr) ^ 2) = (-kk) / (π * rr ^ 3) := by
  field_simp

/-- The density prefactor 4·ZZ·kk³/(π²·rho) times −π·lm/(2·eS²·rho²), the leading coefficient of cos(rho) in J, equals −ZZ·lm/(4π·eS²·rr³), where rho = 2·kk·rr. -/
theorem lindhard_leading_friedel_coefficient (lm kk rr ZZ eS : ℝ) (hlm : 0 < lm) (hkk : 0 < kk) (hrr : 0 < rr) (hZZ : 0 < ZZ)
    (eeS : eS = 1 + lm / 2) :
    4 * ZZ * kk ^ 3 / (π ^ 2 * 2 * kk * rr) * ((-π) * lm / (2 * eS ^ 2 * (2 * kk * rr) ^ 2)) = (-ZZ) * lm / (4 * π * eS ^ 2 * rr ^ 3) := by
  subst eeS
  field_simp
  ring

/-- With A = ZZ·lm/(4·kk·eS²), the tail coefficient −A·kk/(π·rr³) of a single logarithmic singularity equals −ZZ·lm/(4π·eS²·rr³), the leading coefficient of cos(rho) in the induced density. -/
theorem log_tail_coefficient_matches_lindhard (lm kk rr ZZ eS : ℝ) (hlm : 0 < lm) (hkk : 0 < kk) (hrr : 0 < rr) (hZZ : 0 < ZZ)
    (eeS : eS = 1 + lm / 2) :
    (-ZZ) * lm / (4 * kk * eS ^ 2) * kk / (π * rr ^ 3) = (-ZZ) * lm / (4 * π * eS ^ 2 * rr ^ 3) := by
  subst eeS
  field_simp

end LeadingAmplitudeOfFriedelOscillationsAround
